import Mathlib

/-!
# Electron drift in an oscillating field with collisions

An electron with charge −e1 and mass m1 drifts through a gas in a uniform electric field √2·F1·cos(w·t). Here F1 is the rms value of the field, w its angular frequency and t the time. Collisions with the gas act on the drift as a friction force −m1·g·vd, where g is the constant momentum-transfer collision frequency and vd is the drift velocity at time t along the field axis. The steady oscillation has vd = −(e1·√2·F1/m1)·(g·cos(w·t) + w·sin(w·t))/(g² + w²). The quantities t, w, g, e1, m1 and F1 are all positive.
-/

open Real

namespace ElectronDriftInAnOscillatingField

/-- The steady oscillating drift velocity satisfies the electron's equation of motion: mass times the time derivative of the drift velocity, plus m1·g·vd, equals the electric force −e1·√2·F1·cos(w·t). -/
theorem drift_velocity_satisfies_equation_of_motion (t w g e1 m1 F1 vd : ℝ) (ht : 0 < t) (hw : 0 < w) (hg : 0 < g) (he1 : 0 < e1)
    (hm1 : 0 < m1) (hF1 : 0 < F1)
    (evd : vd = (-(e1 * √2 * F1 / m1)) * (g * cos (w * t) + w * sin (w * t)) / (g ^ 2 + w ^ 2)) :
    m1 * deriv (fun t ↦ (-(e1 * √2 * F1 / m1)) * (g * cos (w * t) + w * sin (w * t)) / (g ^ 2 + w ^ 2)) t + m1 * g * vd = (-e1) * √2 * F1 * cos (w * t) := by
  subst evd
  have hder : HasDerivAt (fun t ↦ (-(e1 * √2 * F1 / m1)) * (g * cos (w * t) + w * sin (w * t)) / (g ^ 2 + w ^ 2)) _ t :=
    (((((hasDerivAt_id' _).const_mul w).cos.const_mul g).fun_add (((hasDerivAt_id' _).const_mul w).sin.const_mul w)).const_mul (-(e1 * √2 * F1 / m1))).div_const (g ^ 2 + w ^ 2)
  rw [hder.deriv]
  field_simp
  ring

/-- The time derivative of the oscillating displacement (e1·√2·F1/m1)·(w·cos(w·t) − g·sin(w·t))/(w·(g² + w²)) is the drift velocity vd. -/
theorem deriv_displacement_eq_drift_velocity (t w g e1 m1 F1 vd : ℝ) (ht : 0 < t) (hw : 0 < w) (hg : 0 < g) (he1 : 0 < e1)
    (hm1 : 0 < m1) (hF1 : 0 < F1)
    (evd : vd = (-(e1 * √2 * F1 / m1)) * (g * cos (w * t) + w * sin (w * t)) / (g ^ 2 + w ^ 2)) :
    deriv (fun t ↦ e1 * √2 * F1 / m1 * (w * cos (w * t) - g * sin (w * t)) / (w * (g ^ 2 + w ^ 2))) t = vd := by
  subst evd
  have hder : HasDerivAt (fun t ↦ e1 * √2 * F1 / m1 * (w * cos (w * t) - g * sin (w * t)) / (w * (g ^ 2 + w ^ 2))) _ t :=
    (((((hasDerivAt_id' _).const_mul w).cos.const_mul w).fun_sub (((hasDerivAt_id' _).const_mul w).sin.const_mul g)).const_mul (e1 * √2 * F1 / m1)).div_const (w * (g ^ 2 + w ^ 2))
  rw [hder.deriv]
  field_simp
  ring

end ElectronDriftInAnOscillatingField
